import Mathlib

/-!
# Transistor at small drain bias: tangent intercept and added drain resistance

An n-channel transistor at small drain bias is modelled by the current I = βV_D·V/(1 + θV), where V = V_G − V_T is the gate voltage minus the threshold, β the gain factor and θ the mobility degradation coefficient. In both theorems th is θ.

In the first theorem, v is the overdrive V and J0 = v/(1 + th·v) is the current divided by βV_D. The derivative with respect to v is the transconductance divided by βV_D.

In the second, V is replaced by the smoothed overdrive u = s·ln(1 + exp(V/s)), with s the slope factor times the thermal voltage; only u > 0 is used. Here b is β and w is V_D. Drain damage is modelled as an added gate-independent resistance r, so at current Ires the channel receives the voltage w − Ires·r.
-/

open Real

namespace TransistorAtSmallDrainBiasTangent

/-- For positive v and th and nonzero transconductance, the tangent to the current curve at overdrive v reaches zero current at overdrive −th·v², that is, th·v² below the threshold. -/
theorem tangent_intercept_relative_to_threshold (v th J0 : ℝ) (hv : 0 < v) (hth : 0 < th) (hne : deriv (fun v ↦ v / (1 + th * v)) v ≠ 0)
    (eJ0 : J0 = v / (1 + th * v)) :
    v - J0 / deriv (fun v ↦ v / (1 + th * v)) v = (-th) * v ^ 2 := by
  subst eJ0
  have hder : HasDerivAt (fun v ↦ v / (1 + th * v)) _ v :=
    (hasDerivAt_id' _).fun_div (((hasDerivAt_id' _).const_mul th).const_add 1) (by positivity)
  rw [hder.deriv]
  field_simp
  ring

/-- For positive th, b, r, u and w, the current at full drain bias w with th replaced by th + b·r satisfies the current law with the original th and the reduced drain voltage w − Ires·r. -/
theorem current_with_raised_theta_solves_drain_resistance_equation (th b r u w Ires : ℝ) (hth : 0 < th) (hb : 0 < b) (hr : 0 < r) (hu : 0 < u) (hw : 0 < w)
    (eIres : Ires = b * w * u / (1 + (th + b * r) * u)) :
    Ires = b * u * (w - Ires * r) / (1 + th * u) := by
  subst eIres
  field_simp
  ring

end TransistorAtSmallDrainBiasTangent
